import Mathlib

/-!
# Oxygen exchange in a film with one blocked face: boundary values of the diffusion profiles

A film of thickness Ls and constant diffusion coefficient Ds takes up oxygen through one face; the other is blocked. The excess u of missing oxygen over its equilibrium value is normalized to 1 initially and obeys the diffusion equation. Its time integral at distance x from the blocked face is taken as w(x) = ws + (Ls² − x²)/(2Ds), where ws is the time integral of u at the exposed face.

For linear surface exchange with coefficient k, b = k·Ls/Ds is the Biot number, and q = √s, where s > 0 is the Laplace variable conjugate to the reduced time Ds·t/Ls². The Laplace transform of u is taken as U(x) = [1 − b·cosh(qx)/(q·sinh q + b·cosh q)]/q². In U, x is the distance from the blocked face divided by Ls.
-/

open Real

namespace OxygenExchangeInAFilmWith

/-- The time-integrated profile w has zero slope at the blocked face: w′(0) = 0. -/
theorem time_integrated_profile_flat_at_blocked_face (Ls Ds ws : ℝ) (hLs : 0 < Ls) (hDs : 0 < Ds) (hws : 0 < ws) :
    deriv (fun x ↦ ws + (Ls ^ 2 - x ^ 2) / (2 * Ds)) 0 = 0 := by
  have hder : HasDerivAt (fun x ↦ ws + (Ls ^ 2 - x ^ 2) / (2 * Ds)) _ 0 :=
    ((((hasDerivAt_id' _).fun_pow 2).const_sub (Ls ^ 2)).div_const (2 * Ds)).const_add ws
  rw [hder.deriv]
  ring

/-- The time-integrated normalized diffusion flux at the exposed face, −Ds·w′(Ls), equals the film thickness Ls. -/
theorem time_integrated_surface_flux_eq_thickness (Ls Ds ws : ℝ) (hLs : 0 < Ls) (hDs : 0 < Ds) (hws : 0 < ws) :
    (-Ds) * deriv (fun x ↦ ws + (Ls ^ 2 - x ^ 2) / (2 * Ds)) Ls = Ls := by
  have hder : HasDerivAt (fun x ↦ ws + (Ls ^ 2 - x ^ 2) / (2 * Ds)) _ Ls :=
    ((((hasDerivAt_id' _).fun_pow 2).const_sub (Ls ^ 2)).div_const (2 * Ds)).const_add ws
  rw [hder.deriv]
  field_simp
  ring

/-- The Laplace-transformed profile U satisfies the no-flux condition at the blocked face: U′(0) = 0. -/
theorem laplace_profile_flat_at_blocked_face (q b : ℝ) (hq : 0 < q) (hb : 0 < b) :
    deriv (fun x ↦ (1 - b * cosh (q * x) / (q * sinh q + b * cosh q)) / q ^ 2) 0 = 0 := by
  have hder : HasDerivAt (fun x ↦ (1 - b * cosh (q * x) / (q * sinh q + b * cosh q)) / q ^ 2) _ 0 :=
    (((((hasDerivAt_id' _).const_mul q).cosh.const_mul b).div_const (q * sinh q + b * cosh q)).const_sub 1).div_const (q ^ 2)
  rw [hder.deriv]
  norm_num

/-- The Laplace-transformed profile U satisfies the linear exchange condition at the exposed face: −U′(1) = b·U(1). -/
theorem laplace_profile_satisfies_linear_exchange_condition (q b : ℝ) (hq : 0 < q) (hb : 0 < b) :
    -deriv (fun x ↦ (1 - b * cosh (q * x) / (q * sinh q + b * cosh q)) / q ^ 2) 1 = b * ((1 - b * cosh (q * 1) / (q * sinh q + b * cosh q)) / q ^ 2) := by
  have hder : HasDerivAt (fun x ↦ (1 - b * cosh (q * x) / (q * sinh q + b * cosh q)) / q ^ 2) _ 1 :=
    (((((hasDerivAt_id' _).const_mul q).cosh.const_mul b).div_const (q * sinh q + b * cosh q)).const_sub 1).div_const (q ^ 2)
  rw [hder.deriv]
  field_simp
  ring

/-- At the exposed face, the Laplace-transformed profile has the value U(1) = 1/(q² + b·q·coth q). -/
theorem laplace_profile_value_at_exposed_face (q b : ℝ) (hq : 0 < q) (hb : 0 < b) :
    (1 - b * cosh (q * 1) / (q * sinh q + b * cosh q)) / q ^ 2 = 1 / (q ^ 2 + b * q * cosh q / sinh q) := by
  field_simp
  ring

end OxygenExchangeInAFilmWith
